import Mathlib

/-!
# Stiffness and placement error of a domain between two pinned guides

Lamellar domains of a block copolymer lie in a row between two rigidly pinned guide domains. Neighbouring domains are coupled by identical harmonic springs, one per period, each of stiffness kc. One free domain is held at a given displacement while the others relax, so the springs on each side of it act in series. In classical thermal equilibrium, the variance of its displacement is k_BT divided by the combined stiffness of the two sides.

In both theorems, a is the number of periods from the left guide to the chosen domain. In the first, b is the number of periods from that domain to the right guide; in the second, b is the total number of periods between the guides. The variance is then proportional to a(b − a)/b. Both numbers are treated as positive reals.
-/

open Real

namespace StiffnessAndPlacementErrorOfA

/-- The stiffnesses kc/a of the left side and kc/b of the right side add up to kc(a + b)/(ab). -/
theorem combined_stiffness_of_two_sides (kc a b : ℝ) (hkc : 0 < kc) (ha : 0 < a) (hb : 0 < b) :
    kc / a + kc / b = kc * (a + b) / (a * b) := by
  field_simp
  ring

/-- The product of the numbers of periods on the two sides of the domain equals b²/4 minus the square of the domain's offset from the midpoint, counted in periods. -/
theorem period_product_eq_quarter_square_sub_offset_square (a b : ℝ) (ha : 0 < a) (hb : 0 < b) :
    a * (b - a) = b ^ 2 / 4 - (a - b / 2) ^ 2 := by
  ring

end StiffnessAndPlacementErrorOfA
